import Mathlib

/-!
# Charge balance and the Esin–Markov coefficient at a metal electrode

A liquid metal electrode touches a solution of a 1:1 salt at constant temperature T and pressure. No charge crosses the interface, which is neutral as a whole. Gp and Gm are the surface excesses of cation and anion relative to the solvent (moles per area), dmp and dmm the changes of their molar electrochemical potentials. Fq is the Faraday constant F, and dpot is the change of E₋, the metal's potential against a reference electrode in the same solution that is reversible to the anion.

The diffuse layer follows the Gouy–Chapman model: a = √(8εRTc), with permittivity ε, gas constant R and bulk salt concentration c, and w = Fφ₂/(RT), with φ₂ the potential at the outer Helmholtz plane relative to the bulk. The Esin–Markov coefficient is the derivative of E₋ with respect to the salt's chemical potential at constant metal charge.
-/

open Real

namespace ChargeBalanceAndTheEsinMarkov

/-- With electron excess Gp − Gm and electron electrochemical potential change dmm − Fq·dpot, the electron, cation and anion terms of the Gibbs adsorption equation add up to two terms. These are the metal charge −Fq·(Gp − Gm) times dpot, and the cation excess times the change dmp + dmm of the salt's chemical potential. -/
theorem adsorption_terms_eq_charge_term_add_cation_term (Gp Gm dpot dmp dmm Fq : ℝ) (hFq : 0 < Fq) :
    (Gp - Gm) * (dmm - Fq * dpot) + Gp * dmp + Gm * dmm = (-Fq) * (Gp - Gm) * dpot + Gp * (dmp + dmm) := by
  ring

/-- The Gouy–Chapman expressions for the cation and anion excesses of the diffuse layer, each multiplied by F, differ by −a·sinh(w/2), which is the net ionic charge of the layer per area. -/
theorem diffuse_layer_charge_eq_neg_sinh (a w : ℝ) (ha : 0 < a) :
    a / 2 * (exp ((-w) / 2) - 1) - a / 2 * (exp (w / 2) - 1) = (-a) * sinh (w / 2) := by
  simp only [Real.sinh_eq, Real.cosh_eq, Real.tanh_eq_sinh_div_cosh]
  field_simp
  ring

/-- If the charge of specifically adsorbed anions changes with the metal charge at the slope s = (exp w − 1)/2, at constant chemical potential of the salt, then the expression (1 + s)/(1 + exp w) for F times the Esin–Markov coefficient equals 1/2. -/
theorem esin_markov_half_with_specific_adsorption (w : ℝ) :
    (1 + (exp w - 1) / 2) / (1 + exp w) = 1 / 2 := by
  field_simp
  ring

end ChargeBalanceAndTheEsinMarkov
